import Mathlib

/-!
# Phosphorus donors and P₄V clusters: defect chemical potential and phosphorus balance

In a diamond-structure semiconductor, phosphorus occurs as ionized donors P⁺ (density D) and neutral phosphorus–vacancy clusters P₄V (density B), so its total density is D + 4B. The defects are dilute, the carriers nondegenerate, and 4 P⁺ + 4 e⁻ + V⁰ ⇌ P₄V is in equilibrium at fixed vacancy activity.

For one defect species, cc is its density, gj its Gibbs free energy of formation without placement entropy, ns the density of lattice sites, and th the thermal energy kT; log is the natural logarithm. The species' free energy per unit volume is taken as cc·(gj + th·(log(cc/ns) − 1)).

Further, nn is the electron density, nin the intrinsic density, and kk the mass-action constant κ in B = kk·D⁴·nn⁴. Neutrality, with hole density nin²/nn, gives D = nn − nin²/nn. These relations are taken as given, and all variables are assumed positive.
-/

open Real

namespace PhosphorusDonorsAndPVClusters

/-- The derivative of the free energy per unit volume cc·(gj + th·(log(cc/ns) − 1)) with respect to the defect density cc is gj + th·log(cc/ns), the chemical potential of the species. -/
theorem defect_free_energy_deriv_eq_chemical_potential (cc gj th ns : ℝ) (hcc : 0 < cc) (hgj : 0 < gj) (hth : 0 < th) (hns : 0 < ns) :
    deriv (fun cc ↦ cc * (gj + th * (log (cc / ns) - 1))) cc = gj + th * log (cc / ns) := by
  have hder : HasDerivAt (fun cc ↦ cc * (gj + th * (log (cc / ns) - 1))) _ cc :=
    (hasDerivAt_id' _).fun_mul ((((((hasDerivAt_id' _).div_const ns).log (by positivity)).sub_const 1).const_mul th).const_add gj)
  rw [hder.deriv]
  field_simp
  ring

/-- With the donor density D = nn − nin²/nn, the total phosphorus density D + 4·kk·D⁴·nn⁴ equals nn·(1 − nin²/nn²) + 4·kk·nn⁸·(1 − nin²/nn²)⁴. -/
theorem phosphorus_balance_in_terms_of_electron_density (nn kk nin : ℝ) (hnn : 0 < nn) (hkk : 0 < kk) (hnin : 0 < nin) :
    nn - nin ^ 2 / nn + 4 * kk * (nn - nin ^ 2 / nn) ^ 4 * nn ^ 4 = nn * (1 - nin ^ 2 / nn ^ 2) + 4 * kk * nn ^ 8 * (1 - nin ^ 2 / nn ^ 2) ^ 4 := by
  field_simp

end PhosphorusDonorsAndPVClusters
